import Mathlib

/-!
# Thermal Allan variance of a self-sustained oscillator in terms of loop power and loop force

A linear vibrating mode with effective mass m, angular resonance frequency w and quality factor Q is kept in motion by a noiseless feedback loop. The loop force has constant amplitude Fo and follows the phase of the velocity without delay. P is the mean mechanical power the loop delivers in the steady state. The thermal force is classical and white, and kT is the Boltzmann constant times the temperature. The stored energy E is much larger than kT, and the averaging time tau spans many periods. Under these premises the Allan variance of the fractional frequency, the square of the Allan deviation, is taken as kT/(2·Q·E·w·tau). The steady stored energy is E = P·Q/w in terms of the power, or E = Fo²·Q²/(2·m·w²) in terms of the force amplitude.
-/

open Real

namespace ThermalAllanVarianceOfASelf

/-- With the stored energy written as P·Q/w, the Allan variance equals kT/(2·P·Q²·tau). -/
theorem allan_variance_in_terms_of_loop_power (w Q kT tau P : ℝ) (hw : 0 < w) (hQ : 0 < Q) (hkT : 0 < kT) (htau : 0 < tau) (hP : 0 < P) :
    kT / (2 * Q * (P * Q / w) * w * tau) = kT / (2 * P * Q ^ 2 * tau) := by
  field_simp

/-- With the stored energy written as Fo²·Q²/(2·m·w²), the Allan variance equals m·w·kT/(Fo²·Q³·tau). -/
theorem allan_variance_in_terms_of_loop_force (m w Q kT tau Fo : ℝ) (hm : 0 < m) (hw : 0 < w) (hQ : 0 < Q) (hkT : 0 < kT)
    (htau : 0 < tau) (hFo : 0 < Fo) :
    kT / (2 * Q * (Fo ^ 2 * Q ^ 2 / (2 * m * w ^ 2)) * w * tau) = m * w * kT / (Fo ^ 2 * Q ^ 3 * tau) := by
  field_simp

end ThermalAllanVarianceOfASelf
